import Mathlib

/-!
# Fields and restoring rate in a charge-trap memory cell under erase bias

A planar stack of linear dielectrics separates a channel from a gate. Its only charge is a trapped sheet, Q per unit area, positive for excess holes. Vs is the constant voltage across the dielectrics, channel minus gate, and ep is the absolute oxide permittivity. The oxide-equivalent thicknesses are ds (channel to sheet) and dg (sheet to gate). The oxide-equivalent fields, positive toward the gate, are Ft (channel side) and Fb (gate side). Holes enter from the channel with current density J_h(Ft), electrons from the gate with J_e(Fb). All end in the sheet, so dQ/dt = J_h − J_e.

In the threshold-shift theorems, p1 is the threshold shift, corresponding to the sheet charge −p1·ep/dg. In the restoring-rate theorem, p1 and p2 are coefficients of the example currents J_h = exp(p1·Ft) and J_e = p2·Fb³. The variables Q, Vs, ds, dg, ep, p1, p2 are assumed positive.
-/

open Real

namespace FieldsAndRestoringRateInA

/-- The fields Ft = (Vs − Q·dg/ep)/(ds + dg) and Fb = (Vs + Q·ds/ep)/(ds + dg) satisfy Gauss's law across the charge sheet: ep·(Fb − Ft) = Q. -/
theorem fields_satisfy_gauss_law (Q Vs ds dg ep Fb Ft : ℝ) (hQ : 0 < Q) (hVs : 0 < Vs) (hds : 0 < ds) (hdg : 0 < dg)
    (hep : 0 < ep) (eFb : Fb = (Vs + Q * ds / ep) / (ds + dg))
    (eFt : Ft = (Vs - Q * dg / ep) / (ds + dg)) :
    ep * (Fb - Ft) = Q := by
  subst eFt eFb
  field_simp
  ring

/-- With these fields, the voltage drops Ft·ds on the channel side and Fb·dg on the gate side add up to Vs. -/
theorem voltage_drops_sum_to_stack_voltage (Q Vs ds dg ep Fb Ft : ℝ) (hQ : 0 < Q) (hVs : 0 < Vs) (hds : 0 < ds) (hdg : 0 < dg)
    (hep : 0 < ep) (eFb : Fb = (Vs + Q * ds / ep) / (ds + dg))
    (eFt : Ft = (Vs - Q * dg / ep) / (ds + dg)) :
    Ft * ds + Fb * dg = Vs := by
  subst eFt eFb
  field_simp
  ring

/-- For the sheet charge −p1·ep/dg, which gives the threshold shift p1, the channel-side field equals (Vs + p1)/(ds + dg). -/
theorem channel_side_field_in_terms_of_threshold_shift (Vs ds dg ep p1 : ℝ) (hVs : 0 < Vs) (hds : 0 < ds) (hdg : 0 < dg) (hep : 0 < ep)
    (hp1 : 0 < p1) :
    (Vs - (-p1) * ep / dg * dg / ep) / (ds + dg) = (Vs + p1) / (ds + dg) := by
  field_simp
  ring

/-- For the sheet charge −p1·ep/dg, which gives the threshold shift p1, the gate-side field equals (Vs − p1·ds/dg)/(ds + dg). -/
theorem gate_side_field_in_terms_of_threshold_shift (Vs ds dg ep p1 : ℝ) (hVs : 0 < Vs) (hds : 0 < ds) (hdg : 0 < dg) (hep : 0 < ep)
    (hp1 : 0 < p1) :
    (Vs + (-p1) * ep / dg * ds / ep) / (ds + dg) = (Vs - p1 * ds / dg) / (ds + dg) := by
  field_simp
  ring

/-- For the example currents J_h = exp(p1·Ft) and J_e = p2·Fb³, the restoring rate −d(J_h − J_e)/dQ equals (dg·dJ_h/dFt + ds·dJ_e/dFb)/(ep·(ds + dg)), where dJ_h/dFt = p1·exp(p1·Ft) and dJ_e/dFb = 3·p2·Fb². -/
theorem restoring_rate_is_weighted_sum_for_example_currents (Q Vs ds dg ep p1 p2 Fb Ft : ℝ) (hQ : 0 < Q) (hVs : 0 < Vs) (hds : 0 < ds) (hdg : 0 < dg)
    (hep : 0 < ep) (hp1 : 0 < p1) (hp2 : 0 < p2) (eFb : Fb = (Vs + Q * ds / ep) / (ds + dg))
    (eFt : Ft = (Vs - Q * dg / ep) / (ds + dg)) :
    -deriv (fun Q ↦ exp (p1 * ((Vs - Q * dg / ep) / (ds + dg))) - p2 * ((Vs + Q * ds / ep) / (ds + dg)) ^ 3) Q = (dg * p1 * exp (p1 * Ft) + 3 * ds * p2 * Fb ^ 2) / (ep * (ds + dg)) := by
  subst eFt eFb
  have hder : HasDerivAt (fun Q ↦ exp (p1 * ((Vs - Q * dg / ep) / (ds + dg))) - p2 * ((Vs + Q * ds / ep) / (ds + dg)) ^ 3) _ Q :=
    ((((((hasDerivAt_id' _).mul_const dg).div_const ep).const_sub Vs).div_const (ds + dg)).const_mul p1).exp.fun_sub (((((((hasDerivAt_id' _).mul_const ds).div_const ep).const_add Vs).div_const (ds + dg)).fun_pow 3).const_mul p2)
  rw [hder.deriv]
  grind

/-- At fixed Vs, the derivative with respect to Q of the sheet's potential relative to the gate, Fb·dg, is 1/(ep/ds + ep/dg). This is the reciprocal of the sum of the sheet's capacitances per unit area to the channel and to the gate. -/
theorem sheet_potential_slope_is_inverse_total_capacitance (Q Vs ds dg ep : ℝ) (hQ : 0 < Q) (hVs : 0 < Vs) (hds : 0 < ds) (hdg : 0 < dg)
    (hep : 0 < ep) :
    deriv (fun Q ↦ (Vs + Q * ds / ep) / (ds + dg) * dg) Q = 1 / (ep / ds + ep / dg) := by
  have hder : HasDerivAt (fun Q ↦ (Vs + Q * ds / ep) / (ds + dg) * dg) _ Q :=
    (((((hasDerivAt_id' _).mul_const ds).div_const ep).const_add Vs).div_const (ds + dg)).mul_const dg
  rw [hder.deriv]
  field_simp
  ring

end FieldsAndRestoringRateInA
